import Mathlib

/-!
# Steady states of a membrane heated by exothermic etching

A silicon membrane is etched exothermically in a gas at temperature T and has the uniform temperature T + th. Here b is the activation energy per particle divided by the Boltzmann constant.

The model takes a heating power proportional to exp(b·th/T²), a heat loss proportional to th, and a constant heat capacity. The scaled rise u = b·th/T² then obeys du/ds = δ·exp(u) − u. The scaled time s is time multiplied by the loss conductance and divided by the heat capacity. The heating parameter δ is the heating power at th = 0 times b, divided by the loss conductance times T².

x is the value of u in a steady state, so δ = x·exp(−x), and y is the displacement of u from x. For 0 < y < 1, dy/ds is at most x·y/(1 − y) − y.
-/

open Real

namespace SteadyStatesOfAMembraneHeated

/-- The exponent in the ratio of the Arrhenius rate at T + th to the rate at T equals b·th/(T·(T + th)), for a positive rise th. -/
theorem arrhenius_exponent_relative_to_gas_temperature (b T th : ℝ) (hb : 0 < b) (hT : 0 < T) (hth : 0 < th) :
    b * (1 / T - 1 / (T + th)) = b * th / (T * (T + th)) := by
  field_simp
  ring

/-- The derivative of the heating parameter x·exp(−x) with respect to the scaled steady rise x is (1 − x)·exp(−x). -/
theorem deriv_heating_parameter_wrt_steady_rise (x : ℝ) (hx : 0 < x) :
    deriv (fun x ↦ x * exp (-x)) x = (1 - x) * exp (-x) := by
  have hder : HasDerivAt (fun x ↦ x * exp (-x)) _ x :=
    (hasDerivAt_id' _).fun_mul (hasDerivAt_id' _).fun_neg.exp
  rw [hder.deriv]
  ring

/-- With the heating parameter x·exp(−x), the rate du/ds at an upward displacement y from the steady rise x equals x·(exp(y) − 1) − y. -/
theorem scaled_heating_rate_at_upward_displacement (x y : ℝ) (hx : 0 < x) (hy : 0 < y) :
    x * exp (-x) * exp (x + y) - (x + y) = x * (exp y - 1) - y := by
  simp only [Real.exp_add, Real.exp_sub, Real.exp_neg]
  field_simp
  ring

/-- The expression x·y/(1 − y) − y, which bounds the rate of change of an upward displacement y < 1, equals y·(x + y − 1)/(1 − y). -/
theorem displacement_rate_bound_factored (x y : ℝ) (hx : 0 < x) (hy : 0 < y) (hne : 1 - y ≠ 0) :
    x * y / (1 - y) - y = y * (x + y - 1) / (1 - y) := by
  field_simp
  ring

end SteadyStatesOfAMembraneHeated
